import Mathlib

/-!
# Field-limited gate voltage of a Schottky p-GaN gate

A transistor gate is a one-dimensional metal/p-GaN/AlGaN/GaN stack with a reverse-biased Schottky contact. The p-GaN has thickness t, permittivity ep, a sharp depletion edge and uniform, fully ionised acceptors of density N_A; rho = qN_A, with q the elementary charge. Es is the contact field, set at its allowed limit. The offset off = V_p − V_bi, held fixed, is the lower junction's forward voltage minus the contact's built-in voltage. Put nu = rho·t/(ep·Es). For nu ≥ 1 (thick layer) the potential drop across the p-GaN is ψ = ep·Es²/(2·rho) = Es·t/(2·nu). For nu ≤ 1 (punch-through, with a conducting hole sheet at the AlGaN) it is Es·t·(1 − nu/2). The maximum gate voltage is off plus the drop; the maximum reverse bias is the drop minus V_bi. Finally, eta = Es/E₀ − 1, where E₀ = √(2·rho·V_bi/ep) is the built-in field.
-/

open Real

namespace FieldLimitedGateVoltageOfA

/-- For a positive offset, the logarithmic derivative of the thick-layer maximum gate voltage off + ψ with respect to ln rho is −ψ/(off + ψ), where ψ = ep·Es²/(2·rho). -/
theorem thick_layer_gate_voltage_log_sensitivity_to_doping (Es rho ep off : ℝ) (hEs : 0 < Es) (hrho : 0 < rho) (hep : 0 < ep) (hoff : 0 < off) :
    rho * deriv (fun rho ↦ log (off + ep * Es ^ 2 / (2 * rho))) rho = (-(ep * Es ^ 2 / (2 * rho))) / (off + ep * Es ^ 2 / (2 * rho)) := by
  have hder : HasDerivAt (fun rho ↦ log (off + ep * Es ^ 2 / (2 * rho))) _ rho :=
    (((hasDerivAt_const _ (ep * Es ^ 2)).fun_div ((hasDerivAt_id' _).const_mul 2) (by positivity)).const_add off).log (by positivity)
  rw [hder.deriv]
  field_simp
  ring

/-- For a positive offset, the logarithmic derivative of the thick-layer maximum gate voltage off + ψ with respect to ln Es is 2ψ/(off + ψ), where ψ = ep·Es²/(2·rho). -/
theorem thick_layer_gate_voltage_log_sensitivity_to_field_limit (Es rho ep off : ℝ) (hEs : 0 < Es) (hrho : 0 < rho) (hep : 0 < ep) (hoff : 0 < off) :
    Es * deriv (fun Es ↦ log (off + ep * Es ^ 2 / (2 * rho))) Es = 2 * (ep * Es ^ 2 / (2 * rho)) / (off + ep * Es ^ 2 / (2 * rho)) := by
  have hder : HasDerivAt (fun Es ↦ log (off + ep * Es ^ 2 / (2 * rho))) _ Es :=
    (((((hasDerivAt_id' _).fun_pow 2).const_mul ep).div_const (2 * rho)).const_add off).log (by positivity)
  rw [hder.deriv]
  ring

/-- In units of Es·t, the thick-layer expression for the drop, 1/(2·nu), minus the punch-through expression, 1 − nu/2, equals (1 − nu)²/(2·nu) for nu > 0. -/
theorem thick_layer_minus_punch_through_drop (nu : ℝ) (hnu : 0 < nu) :
    1 / (2 * nu) - (1 - nu / 2) = (1 - nu) ^ 2 / (2 * nu) := by
  field_simp
  ring

/-- For a field limit above the built-in field by the fraction eta, the thick-layer expression for the maximum reverse bias in units of V_bi, (1 + eta)² − 1, equals 2·eta + eta². -/
theorem thick_layer_reverse_bias_in_relative_excess_field (eta : ℝ) (heta : 0 < eta) :
    (1 + eta) ^ 2 - 1 = 2 * eta + eta ^ 2 := by
  ring

end FieldLimitedGateVoltageOfA
